import Mathlib

/-!
# Closure of the selectivity window for silicon growth in a model with one mask site

A silicon seed and a Si₃N₄ mask, each with Nn independent sites per area, receive constant dichlorosilane flux Ph at constant HCl pressure Pr. A mask site fills, when empty, at rate a=aS=Sm·Ph/Nn and empties at rate b=bS=1/Ta+Kk·Pr (Sm sticking probability, Ta adatom lifetime without HCl, Kk mask etch coefficient). Its coverage is tht at time t, and thS in steady state. A seed column gains layers at rate u=Ss·Ph/Nn and loses them at rate w=Ee·Pr/Nn (Ss incorporation probability, Ee seed etch coefficient); genf is the generating function, with variable z, of its net layer gain. Selectivity means thS<q, a fixed ceiling between 0 and 1, and u>w, giving the window PloS<Pr<PhighS; edgeS is the steady coverage at PhighS. Further, ncS=Nn·q/(1−q), DS=Sm/ncS−Kk·Ss/Ee, rS=Kk·Ss·ncS/(Ee·Sm), and x=Ph/Phi0S, where Phi0S=ncS/(Sm·Ta) is the flux at which HCl becomes necessary.
-/

open Real

namespace ClosureOfTheSelectivityWindowFor

/-- For t > 0, the mask coverage tht = a/(a+b)·(1 − exp(−(a+b)t)) has time derivative a(1 − tht) − b·tht, the filling of empty sites minus the emptying of occupied ones. -/
theorem mask_coverage_solves_rate_equation (a b t tht : ℝ) (ha : 0 < a) (hb : 0 < b) (ht : 0 < t)
    (etht : tht = a / (a + b) * (1 - exp ((-(a + b)) * t))) :
    deriv (fun t ↦ a / (a + b) * (1 - exp ((-(a + b)) * t))) t = a * (1 - tht) - b * tht := by
  subst etht
  have hder : HasDerivAt (fun t ↦ a / (a + b) * (1 - exp ((-(a + b)) * t))) _ t :=
    (((hasDerivAt_id' _).const_mul (-(a + b))).exp.const_sub 1).const_mul (a / (a + b))
  rw [hder.deriv]
  field_simp
  ring

/-- The mask coverage a/(a+b)·(1 − exp(−(a+b)t)) is zero at t = 0. -/
theorem mask_coverage_starts_at_zero (a b : ℝ) (ha : 0 < a) (hb : 0 < b) :
    a / (a + b) * (1 - exp ((-(a + b)) * 0)) = 0 := by
  norm_num

/-- For positive t and z, the generating function genf = exp(t(u(z − 1) + w(1/z − 1))) of the seed's net layer gain has time derivative (uz + w/z − u − w)·genf. -/
theorem seed_generating_function_time_derivative (t u w z genf : ℝ) (ht : 0 < t) (hu : 0 < u) (hw : 0 < w) (hz : 0 < z)
    (egenf : genf = exp (t * (u * (z - 1) + w * (1 / z - 1)))) :
    deriv (fun t ↦ exp (t * (u * (z - 1) + w * (1 / z - 1)))) t = (u * z + w / z - u - w) * genf := by
  subst egenf
  have hder : HasDerivAt (fun t ↦ exp (t * (u * (z - 1) + w * (1 / z - 1)))) _ t :=
    ((hasDerivAt_id' _).mul_const (u * (z - 1) + w * (1 / z - 1))).exp
  rw [hder.deriv]
  ring

/-- The derivative of the seed's generating function with respect to z at z = 1, which is the mean net number of layers gained, equals (u − w)t. -/
theorem seed_mean_layer_gain_from_generating_function (t u w : ℝ) (ht : 0 < t) (hu : 0 < u) (hw : 0 < w) :
    deriv (fun z ↦ exp (t * (u * (z - 1) + w * (1 / z - 1)))) 1 = (u - w) * t := by
  have hder : HasDerivAt (fun z ↦ exp (t * (u * (z - 1) + w * (1 / z - 1)))) _ 1 :=
    (((((hasDerivAt_id' _).sub_const 1).const_mul u).fun_add ((((hasDerivAt_const _ 1).fun_div (hasDerivAt_id' _) (by positivity)).sub_const 1).const_mul w)).const_mul t).exp
  rw [hder.deriv]
  simp
  ring

/-- At the lower edge of the window, PloS = (Sm·Ph/ncS − 1/Ta)/Kk, the expression for the steady mask coverage equals the ceiling q. -/
theorem steady_coverage_equals_ceiling_at_lower_edge (Sm Kk Ta Nn Ph q ncS PloS : ℝ) (hSm : 0 < Sm) (hKk : 0 < Kk) (hTa : 0 < Ta)
    (hNn : 0 < Nn) (hPh : 0 < Ph) (hq : 0 < q) (hne : 1 - q ≠ 0) (hne1 : ncS ≠ 0)
    (hne2 : Sm * Ph / Nn + (1 / Ta + Kk * PloS) ≠ 0) (encS : ncS = Nn * q / (1 - q))
    (ePloS : PloS = (Sm * Ph / ncS - 1 / Ta) / Kk) :
    Sm * Ph / Nn / (Sm * Ph / Nn + (1 / Ta + Kk * PloS)) = q := by
  subst ePloS encS
  grind

/-- The upper edge PhighS = Ss·Ph/Ee minus the lower edge PloS equals (1/Ta − DS·Ph)/Kk. -/
theorem window_edge_difference_linear_in_flux (Sm Ss Ee Kk Ta Nn Ph q ncS DS PhighS PloS : ℝ) (hSm : 0 < Sm) (hSs : 0 < Ss)
    (hEe : 0 < Ee) (hKk : 0 < Kk) (hTa : 0 < Ta) (hNn : 0 < Nn) (hPh : 0 < Ph) (hq : 0 < q)
    (hne : 1 - q ≠ 0) (hne1 : ncS ≠ 0) (encS : ncS = Nn * q / (1 - q))
    (eDS : DS = Sm / ncS - Kk * Ss / Ee) (ePhighS : PhighS = Ss * Ph / Ee)
    (ePloS : PloS = (Sm * Ph / ncS - 1 / Ta) / Kk) :
    PhighS - PloS = (1 / Ta - DS * Ph) / Kk := by
  subst ePloS ePhighS eDS encS
  field_simp
  ring

/-- At fixed flux, the derivative of the steady mask coverage with respect to the HCl pressure is −Kk·aS/(aS + bS)². -/
theorem steady_coverage_derivative_in_hcl_pressure (Sm Kk Ta Nn Ph Pr aS bS : ℝ) (hSm : 0 < Sm) (hKk : 0 < Kk) (hTa : 0 < Ta) (hNn : 0 < Nn)
    (hPh : 0 < Ph) (hPr : 0 < Pr) (eaS : aS = Sm * Ph / Nn) (ebS : bS = 1 / Ta + Kk * Pr) :
    deriv (fun Pr ↦ Sm * Ph / Nn / (Sm * Ph / Nn + (1 / Ta + Kk * Pr))) Pr = (-Kk) * aS / (aS + bS) ^ 2 := by
  subst ebS eaS
  have hder : HasDerivAt (fun Pr ↦ Sm * Ph / Nn / (Sm * Ph / Nn + (1 / Ta + Kk * Pr))) _ Pr :=
    (hasDerivAt_const _ (Sm * Ph / Nn)).fun_div ((((hasDerivAt_id' _).const_mul Kk).const_add (1 / Ta)).const_add (Sm * Ph / Nn)) (by positivity)
  rw [hder.deriv]
  ring

/-- At the HCl pressure PhighS, where the seed just stops growing, the steady odds edgeS/(1 − edgeS) that a mask site is occupied equal (Sm·Ph/Nn)/(1/Ta + Kk·Ss·Ph/Ee). -/
theorem mask_occupation_odds_at_upper_edge (Sm Ss Ee Kk Ta Nn Ph PhighS edgeS : ℝ) (hSm : 0 < Sm) (hSs : 0 < Ss) (hEe : 0 < Ee)
    (hKk : 0 < Kk) (hTa : 0 < Ta) (hNn : 0 < Nn) (hPh : 0 < Ph) (hne : 1 - edgeS ≠ 0)
    (ePhighS : PhighS = Ss * Ph / Ee)
    (eedgeS : edgeS = Sm * Ph / Nn / (Sm * Ph / Nn + (1 / Ta + Kk * PhighS))) :
    edgeS / (1 - edgeS) = Sm * Ph / Nn / (1 / Ta + Kk * Ss * Ph / Ee) := by
  subst eedgeS ePhighS
  field_simp
  ring

/-- At the flux x·Phi0S, the lower edge of the window multiplied by Kk·Ta equals x − 1. -/
theorem scaled_lower_edge_has_unit_slope (x Sm Kk Ta Nn q ncS Phi0S : ℝ) (hx : 0 < x) (hSm : 0 < Sm) (hKk : 0 < Kk) (hTa : 0 < Ta)
    (hNn : 0 < Nn) (hq : 0 < q) (hne : 1 - q ≠ 0) (hne1 : Nn * q / (1 - q) ≠ 0)
    (encS : ncS = Nn * q / (1 - q)) (ePhi0S : Phi0S = ncS / (Sm * Ta)) :
    Kk * Ta * ((Sm * (x * Phi0S) / (Nn * q / (1 - q)) - 1 / Ta) / Kk) = x - 1 := by
  subst ePhi0S encS
  field_simp

/-- At the flux x·Phi0S, the upper edge of the window multiplied by Kk·Ta equals rS·x. -/
theorem scaled_upper_edge_has_slope_r (x Sm Ss Ee Kk Ta Nn q ncS Phi0S rS : ℝ) (hx : 0 < x) (hSm : 0 < Sm) (hSs : 0 < Ss)
    (hEe : 0 < Ee) (hKk : 0 < Kk) (hTa : 0 < Ta) (hNn : 0 < Nn) (hq : 0 < q)
    (hne : 1 - q ≠ 0) (encS : ncS = Nn * q / (1 - q)) (ePhi0S : Phi0S = ncS / (Sm * Ta))
    (erS : rS = Kk * Ss * ncS / (Ee * Sm)) :
    Kk * Ta * (Ss * (x * Phi0S) / Ee) = rS * x := by
  subst erS ePhi0S encS
  field_simp

/-- The coefficient DS equals (1 − rS)·Sm/ncS, where rS is the ratio of the upper edge's slope against flux to that of the lower edge. -/
theorem closure_coefficient_in_terms_of_slope_ratio (Sm Ss Ee Kk Nn q ncS DS rS : ℝ) (hSm : 0 < Sm) (hSs : 0 < Ss) (hEe : 0 < Ee)
    (hKk : 0 < Kk) (hNn : 0 < Nn) (hq : 0 < q) (hne : 1 - q ≠ 0) (hne1 : ncS ≠ 0)
    (encS : ncS = Nn * q / (1 - q)) (eDS : DS = Sm / ncS - Kk * Ss / Ee)
    (erS : rS = Kk * Ss * ncS / (Ee * Sm)) :
    DS = (1 - rS) * Sm / ncS := by
  subst erS eDS encS
  field_simp

/-- The site density Nn times the steady occupation odds thS/(1 − thS) equals Sm·Ph/(1/Ta + Kk·Pr), the steady adatom density of a mask without site blocking. -/
theorem site_odds_give_unblocked_adatom_density (Sm Kk Ta Nn Ph Pr aS bS thS : ℝ) (hSm : 0 < Sm) (hKk : 0 < Kk) (hTa : 0 < Ta)
    (hNn : 0 < Nn) (hPh : 0 < Ph) (hPr : 0 < Pr) (hne : 1 - thS ≠ 0)
    (eaS : aS = Sm * Ph / Nn) (ebS : bS = 1 / Ta + Kk * Pr) (ethS : thS = aS / (aS + bS)) :
    Nn * thS / (1 - thS) = Sm * Ph / (1 / Ta + Kk * Pr) := by
  subst ethS ebS eaS
  field_simp
  ring

end ClosureOfTheSelectivityWindowFor
